import Mathlib

/-!
# Pöschl–Teller wells: a bound state, packet displacement and group velocity on a fluxon

A particle of mass m moves in the well V(x) = −(ħ²α²/2m)N(N+1)sech²(αx), with N a positive integer. Below, al is the inverse length α>0, kk is the wave number k, and z=αx. The operator −d/dz + 2 tanh z carries the N=1 bound state sech z into chi21, the unnormalised excited bound state for N=2. The transmission phase θ is the sum of 2 arctan(nα/k) over n=1,…,N. A transmitted packet of narrow spectrum is displaced by −dθ/dk relative to a free one.

Small oscillations on a fluxon at rest in a uniform, infinite, lossless, unbiased Josephson junction obey the N=1 equation with α=1/λ_J, where λ_J is the Josephson length. Travelling waves have angular frequency ω=ω_p√(1+q²), where ω_p is the plasma frequency and q=kλ_J is the reduced wave number.
-/

open Real

namespace PSchlTellerWellsABound

/-- Applying the operator −d/dz + 2 tanh z to sech z gives chi21 = 3 tanh z sech z. -/
theorem darboux_step_on_sech_eq_three_tanh_sech (z chi21 : ℝ) (echi21 : chi21 = (-deriv (fun z ↦ 1 / cosh z) z) + 2 * tanh z / cosh z) :
    chi21 = 3 * tanh z / cosh z := by
  subst echi21
  have hder : HasDerivAt (fun z ↦ 1 / cosh z) _ z :=
    (hasDerivAt_const _ 1).fun_div (hasDerivAt_id' _).cosh (by positivity)
  rw [hder.deriv]
  simp only [Real.sinh_eq, Real.cosh_eq, Real.tanh_eq_sinh_div_cosh]
  field_simp
  ring

/-- For positive n, α and k, minus the derivative with respect to k of the phase term 2 arctan(nα/k) equals 2nα/(k² + n²α²). This is the contribution of the term of index n to the packet displacement. -/
theorem neg_deriv_of_transmission_phase_term (n kk al : ℝ) (hn : 0 < n) (hkk : 0 < kk) (hal : 0 < al) :
    -deriv (fun kk ↦ 2 * arctan (n * al / kk)) kk = 2 * n * al / (kk ^ 2 + n ^ 2 * al ^ 2) := by
  have hder : HasDerivAt (fun kk ↦ 2 * arctan (n * al / kk)) _ kk :=
    ((hasDerivAt_const _ (n * al)).fun_div (hasDerivAt_id' _) (by positivity)).arctan.const_mul 2
  rw [hder.deriv]
  field_simp
  ring

/-- For q > 0, the derivative of the reduced frequency ω/ω_p = √(1 + q²) with respect to q, which is the group velocity in units of λ_J ω_p, equals q/√(1 + q²). -/
theorem deriv_of_reduced_dispersion_relation (q : ℝ) (hq : 0 < q) :
    deriv (fun q ↦ √(1 + q ^ 2)) q = q / √(1 + q ^ 2) := by
  have hder : HasDerivAt (fun q ↦ √(1 + q ^ 2)) _ q :=
    (((hasDerivAt_id' _).fun_pow 2).const_add 1).sqrt (by positivity)
  rw [hder.deriv]
  ring

end PSchlTellerWellsABound
